import Mathlib

/-!
# Stress of plated copper layers: relaxation and rate dependence

A copper film is plated layer by layer on a stiff wafer that clamps its in-plane size. Atoms enter the grain boundaries of the exposed layer at a rate linear in the distance of its stress from the value at which the exchange stops. Each layer is exposed for the time a/rr and then buried with its stress fixed. Tensile stress is positive.

TT is the stress of a layer when its grain boundaries form, and −cc is the compressive stress at which the exchange stops. tt is the time since the boundaries formed, and rr is the plating rate (thickness added per unit time). With layer thickness a, grain size L, surface diffusivity D and dimensionless exchange coefficient β, kk = βD/(aL) and pp = βD/L.
-/

open Real

namespace StressOfPlatedCopperLayersRelaxation

/-- The layer stress −cc + (TT + cc)·exp(−kk·tt) has a time derivative equal to −kk times its difference from the stopping stress −cc. -/
theorem layer_stress_satisfies_relaxation_equation (tt kk TT cc : ℝ) (htt : 0 < tt) (hkk : 0 < kk) (hTT : 0 < TT) (hcc : 0 < cc) :
    deriv (fun tt ↦ (-cc) + (TT + cc) * exp ((-kk) * tt)) tt = (-kk) * ((-cc) + (TT + cc) * exp ((-kk) * tt) + cc) := by
  have hder : HasDerivAt (fun tt ↦ (-cc) + (TT + cc) * exp ((-kk) * tt)) _ tt :=
    (((hasDerivAt_id' _).const_mul (-kk)).exp.const_mul (TT + cc)).const_add (-cc)
  rw [hder.deriv]
  ring

/-- The stress with which a layer is buried, −cc + (TT + cc)·exp(−pp/rr), has the derivative (TT + cc)·pp/rr²·exp(−pp/rr) with respect to the plating rate rr. -/
theorem deriv_burial_stress_wrt_plating_rate (TT cc pp rr : ℝ) (hTT : 0 < TT) (hcc : 0 < cc) (hpp : 0 < pp) (hrr : 0 < rr) :
    deriv (fun rr ↦ (-cc) + (TT + cc) * exp ((-pp) / rr)) rr = (TT + cc) * pp / rr ^ 2 * exp ((-pp) / rr) := by
  have hder : HasDerivAt (fun rr ↦ (-cc) + (TT + cc) * exp ((-pp) / rr)) _ rr :=
    (((hasDerivAt_const _ (-pp)).fun_div (hasDerivAt_id' _) (by positivity)).exp.const_mul (TT + cc)).const_add (-cc)
  rw [hder.deriv]
  ring

end StressOfPlatedCopperLayersRelaxation
